import Mathlib

/-!
# Kanamori parameters of a t₂g⁵ ion from its excitation energies and charge gap

An isolated ion with a cubic t₂g⁵ shell has Kanamori interaction and spin–orbit coupling. Its positive parameters, independent of electron number N, are intraorbital repulsion us = U, exchange js = J and spin–orbit constant zs = ζ; ns = 6−N counts holes.

The following level formulas are taken as given. With Rs = R = √(25J²+10Jζ+9ζ²), the lowest excitation energies are A = 3ζ/2 for t₂g⁵ and Bf = B = (R−5J)/2 for t₂g⁴. The charge gap E(4)+E(6)−2E(5), with E(N) the ground energy, is gapf = Δ = U−J/2+3ζ/2−R/2. In t₂g⁴, with K the total effective angular momentum, the lower K=2 level minus the K=1 level is J+3ζ/4−(√rad)/2, where rad = 4J²−2Jζ+9ζ²/4.

Conversely, given excitation energies xa = A and xb = B, the inferred exchange is Jf = 3(A²−B²)/[5(3B−A)].
-/

open Real

namespace KanamoriParametersOfATG

/-- The part (U − 3J)N(N − 1)/2 + 5JN/2 of the Kanamori interaction, taken at N = 6 − n electrons, equals the same expression in the hole number n plus 5(U − 2J)(3 − n). -/
theorem number_dependent_interaction_in_terms_of_holes (us js ns : ℝ) (hus : 0 < us) (hjs : 0 < js) (hns : 0 < ns) :
    (us - 3 * js) * (6 - ns) * (5 - ns) / 2 + 5 * js * (6 - ns) / 2 = (us - 3 * js) * ns * (ns - 1) / 2 + 5 * js * ns / 2 + 5 * (us - 2 * js) * (3 - ns) := by
  ring

/-- The square (2J + 3ζ/2)² exceeds by 8Jζ the radicand in the splitting between the lower K = 2 level and the K = 1 level of t₂g⁴. -/
theorem square_exceeds_k2_radicand_by_eight_j_zeta (js zs rad : ℝ) (hjs : 0 < js) (hzs : 0 < zs)
    (erad : rad = 4 * js ^ 2 - 2 * js * zs + 9 * zs ^ 2 / 4) :
    (2 * js + 3 * zs / 2) ^ 2 - rad = 8 * js * zs := by
  subst erad
  ring

/-- At fixed U and J, the derivative of the charge gap with respect to the spin–orbit constant ζ is 3/2 − (5J + 9ζ)/(2R). -/
theorem charge_gap_deriv_spin_orbit (us js zs Rs : ℝ) (hus : 0 < us) (hjs : 0 < js) (hzs : 0 < zs)
    (eRs : Rs = √(25 * js ^ 2 + 10 * js * zs + 9 * zs ^ 2)) :
    deriv (fun zs ↦ us - js / 2 + 3 * zs / 2 - √(25 * js ^ 2 + 10 * js * zs + 9 * zs ^ 2) / 2) zs = 3 / 2 - (5 * js + 9 * zs) / (2 * Rs) := by
  subst eRs
  have hder : HasDerivAt (fun zs ↦ us - js / 2 + 3 * zs / 2 - √(25 * js ^ 2 + 10 * js * zs + 9 * zs ^ 2) / 2) _ zs :=
    ((((hasDerivAt_id' _).const_mul 3).div_const 2).const_add (us - js / 2)).fun_sub ((((((hasDerivAt_id' _).const_mul (10 * js)).const_add (25 * js ^ 2)).fun_add (((hasDerivAt_id' _).fun_pow 2).const_mul 9)).sqrt (by positivity)).div_const 2)
  rw [hder.deriv]
  ring

/-- The terms 3R and 5J + 9ζ, whose difference divided by 2R is the slope of the charge gap in ζ, satisfy 9R² − (5J + 9ζ)² = 200J². -/
theorem gap_slope_difference_of_squares (js zs Rs : ℝ) (hjs : 0 < js) (hzs : 0 < zs)
    (eRs : Rs = √(25 * js ^ 2 + 10 * js * zs + 9 * zs ^ 2)) :
    9 * Rs ^ 2 - (5 * js + 9 * zs) ^ 2 = 200 * js ^ 2 := by
  subst eRs
  rw [Real.sq_sqrt (by positivity)]
  ring

/-- The intraorbital repulsion satisfies U = Δ + 3J − 3ζ/2 + B, where 3ζ/2 is the lowest excitation energy A of t₂g⁵. -/
theorem repulsion_from_gap_exchange_and_excitations (us js zs Rs Bf gapf : ℝ) (hus : 0 < us) (hjs : 0 < js) (hzs : 0 < zs)
    (eRs : Rs = √(25 * js ^ 2 + 10 * js * zs + 9 * zs ^ 2)) (eBf : Bf = (Rs - 5 * js) / 2)
    (egapf : gapf = us - js / 2 + 3 * zs / 2 - Rs / 2) :
    gapf + 3 * js - 3 * zs / 2 + Bf = us := by
  subst egapf eBf eRs
  ring

/-- At fixed B and for 3B ≠ A, the derivative of the inferred exchange Jf with respect to the t₂g⁵ excitation energy A is (6A + 5Jf)/[5(3B − A)]. -/
theorem inferred_exchange_deriv_five_electron_excitation (xa xb Jf : ℝ) (hxa : 0 < xa) (hxb : 0 < xb) (hne : 5 * (3 * xb - xa) ≠ 0)
    (eJf : Jf = 3 * (xa ^ 2 - xb ^ 2) / (5 * (3 * xb - xa))) :
    deriv (fun xa ↦ 3 * (xa ^ 2 - xb ^ 2) / (5 * (3 * xb - xa))) xa = (6 * xa + 5 * Jf) / (5 * (3 * xb - xa)) := by
  subst eJf
  have hder : HasDerivAt (fun xa ↦ 3 * (xa ^ 2 - xb ^ 2) / (5 * (3 * xb - xa))) _ xa :=
    ((((hasDerivAt_id' _).fun_pow 2).sub_const (xb ^ 2)).const_mul 3).fun_div (((hasDerivAt_id' _).const_sub (3 * xb)).const_mul 5) hne
  rw [hder.deriv]
  grind

/-- At fixed A and for 3B ≠ A, the derivative of the inferred exchange Jf with respect to the t₂g⁴ excitation energy B is −(6B + 15Jf)/[5(3B − A)]. -/
theorem inferred_exchange_deriv_four_electron_excitation (xa xb Jf : ℝ) (hxa : 0 < xa) (hxb : 0 < xb) (hne : 5 * (3 * xb - xa) ≠ 0)
    (eJf : Jf = 3 * (xa ^ 2 - xb ^ 2) / (5 * (3 * xb - xa))) :
    deriv (fun xb ↦ 3 * (xa ^ 2 - xb ^ 2) / (5 * (3 * xb - xa))) xb = (-(6 * xb + 15 * Jf)) / (5 * (3 * xb - xa)) := by
  subst eJf
  have hder : HasDerivAt (fun xb ↦ 3 * (xa ^ 2 - xb ^ 2) / (5 * (3 * xb - xa))) _ xb :=
    ((((hasDerivAt_id' _).fun_pow 2).const_sub (xa ^ 2)).const_mul 3).fun_div ((((hasDerivAt_id' _).const_mul 3).sub_const xa).const_mul 5) hne
  rw [hder.deriv]
  grind

end KanamoriParametersOfATG
